import Mathlib

/-!
# Wannier double escape: modes near the ridge and the collinear force

Two electrons escape classically, with small total energy, from a fixed ion of charge Z (atomic units). Here r is half their separation, and their midpoint is displaced from the ion by x along their axis and by y across it. The midpoint coordinate has mass 2. On the Wannier ridge, x = y = 0, each electron feels the screened charge ztS = Z − 1/4. Small deviations χ obey d²χ/dt² = 2·ztS·k·χ/r³, with k = Z/ztS for x and k = −Z/(2·ztS) for y. Series solutions in r have powers lam + j, where j is the term index and the leading exponent lam satisfies k = lam² − 3·lam/2, so lam = [3 ± √(9 + 16k)]/4. For collinear motion with |x| < r, the electrons are on opposite sides of the ion, at distances r + x and r − x.
-/

open Real

namespace WannierDoubleEscapeModesNearThe

/-- For lam > 0, the coefficient (lam + j + 1)(lam + j − 1/2) − k in the series recurrence, with k = lam² − 3·lam/2, factors as (j + 1)(j + 2·lam − 1/2). -/
theorem series_recurrence_coefficient_factors (lam j : ℝ) (hlam : 0 < lam) :
    (lam + j + 1) * (lam + j - 1 / 2) - (lam ^ 2 - 3 * lam / 2) = (j + 1) * (j + 2 * lam - 1 / 2) := by
  ring

/-- For Z > 0 and Z ≠ 1/4, the radicand (100Z − 9)/(4Z − 1) in the exponents of the longitudinal displacement x equals 25 + 16/(4Z − 1). -/
theorem longitudinal_mode_radicand_eq (Z : ℝ) (hZ : 0 < Z) (hne : 4 * Z - 1 ≠ 0) :
    (100 * Z - 9) / (4 * Z - 1) = 25 + 16 / (4 * Z - 1) := by
  grind

/-- For Z > 0 and nonzero screened charge ztS = Z − 1/4, the radicand 9 − 8Z/ztS in the exponents of the transverse displacement y equals (4Z − 9)/(4Z − 1). -/
theorem transverse_mode_radicand_eq (Z ztS : ℝ) (hZ : 0 < Z) (hne : ztS ≠ 0) (hne1 : 4 * Z - 1 ≠ 0) (eztS : ztS = Z - 1 / 4) :
    9 - 8 * Z / ztS = (4 * Z - 9) / (4 * Z - 1) := by
  subst eztS
  grind

/-- For the collinear potential V = −Z/(r + x) − Z/(r − x) + 1/(2r), the force per unit mass on the midpoint, −(1/2)∂V/∂x at fixed r, equals 2Zrx/(r² − x²)². Here Z, r and x are positive and x ≠ r. -/
theorem collinear_midpoint_force_per_mass (Z r x : ℝ) (hZ : 0 < Z) (hr : 0 < r) (hx : 0 < x) (hne : r - x ≠ 0)
    (hne1 : (r ^ 2 - x ^ 2) ^ 2 ≠ 0) :
    (-deriv (fun x ↦ (-Z) / (r + x) - Z / (r - x) + 1 / (2 * r)) x) / 2 = 2 * Z * r * x / (r ^ 2 - x ^ 2) ^ 2 := by
  have hder : HasDerivAt (fun x ↦ (-Z) / (r + x) - Z / (r - x) + 1 / (2 * r)) _ x :=
    (((hasDerivAt_const _ (-Z)).fun_div ((hasDerivAt_id' _).const_add r) (by positivity)).fun_sub ((hasDerivAt_const _ Z).fun_div ((hasDerivAt_id' _).const_sub r) hne)).add_const (1 / (2 * r))
  rw [hder.deriv]
  grind

end WannierDoubleEscapeModesNearThe
